import Mathlib

/-!
# Biaxial stretching of cubic metal islands and the hexagonal cross-section

Neighbouring islands in a growing metal film stretch until their side walls meet. Each island is an upright column of a cubic crystal with a [001] axis along the film normal. It is linearly elastic, uniformly strained by the same amount in both in-plane directions, and free of traction on its top face.

The stiffnesses C₁₁ and C₁₂, referred to the cube axes, are a and b, both taken as positive. The in-plane tensile strain is ep > 0, and ezs = −2·b·ep/a is the strain along the film normal. The biaxial modulus is Ms = a + b − 2·b²/a. For columns with a regular hexagonal cross-section, s > 0 is the edge length of the unstrained hexagon.
-/

open Real

namespace BiaxialStretchingOfCubicMetalIslands

/-- With the normal strain ezs = −2·b·ep/a, the stress along the film normal, 2·b·ep + a·ezs, is zero. -/
theorem normal_stress_eq_zero (a b ep ezs : ℝ) (ha : 0 < a) (hb : 0 < b) (hep : 0 < ep)
    (eezs : ezs = (-2) * b * ep / a) :
    2 * b * ep + a * ezs = 0 := by
  subst eezs
  field_simp
  ring

/-- With the normal strain ezs, the in-plane stress given by Hooke's law, a·ep + b·ep + b·ezs, equals the biaxial modulus Ms times the in-plane strain ep. -/
theorem in_plane_stress_eq_biaxial_modulus_mul_strain (a b ep Ms ezs : ℝ) (ha : 0 < a) (hb : 0 < b) (hep : 0 < ep)
    (eMs : Ms = a + b - 2 * b ^ 2 / a) (eezs : ezs = (-2) * b * ep / a) :
    a * ep + b * ep + b * ezs = Ms * ep := by
  subst eezs eMs
  ring

/-- The biaxial modulus Ms equals the product (a − b)·(a + 2·b) divided by a. -/
theorem biaxial_modulus_factored (a b Ms : ℝ) (ha : 0 < a) (hb : 0 < b) (eMs : Ms = a + b - 2 * b ^ 2 / a) :
    Ms = (a - b) * (a + 2 * b) / a := by
  subst eMs
  field_simp
  ring

/-- For a regular hexagon of edge s, the perimeter 6·s divided by the area (3√3/2)·s² equals 4/(√3·s). -/
theorem hexagon_perimeter_div_area (s : ℝ) (hs : 0 < s) :
    6 * s / (3 * √3 / 2 * s ^ 2) = 4 / (√3 * s) := by
  field_simp
  ring

end BiaxialStretchingOfCubicMetalIslands
